import Mathlib

/-!
# The Chernoff exponent for missing contact holes under photon shot noise

Each of M contacts in a model resist absorbs a Poisson-distributed number of photons with mean N. Its hole is missing when that number is at most the threshold count n. For a threshold ratio r = n/N between 0 and 1, the Chernoff bound on this probability is exp(−Φ), with Φ(N,n) = N−n+n·ln(n/N). Write h(r) = 1−r+r·ln(r).

A wrong rule for enlarging the array from M₀ contacts at fixed r uses the slope of Φ at fixed n, raising N by ln(M/M₀)/(1−r). The bound M·exp(−Φ) on the expected number of missing holes then scales as M^γ, with γ = 1−h(r)/(1−r), instead of staying constant.

In the theorems, x is the mean photon count N, y is the threshold count n, u is the threshold ratio r, and log is the natural logarithm.
-/

open Real

namespace TheChernoffExponentForMissingContact

/-- For positive N and n, the derivative of the Chernoff exponent Φ with respect to the mean photon count N, at fixed threshold count n, is 1 − n/N. -/
theorem exponent_deriv_mean_at_fixed_threshold_count (x y : ℝ) (hx : 0 < x) (hy : 0 < y) :
    deriv (fun x ↦ x - y + y * log (y / x)) x = 1 - y / x := by
  have hder : HasDerivAt (fun x ↦ x - y + y * log (y / x)) _ x :=
    ((hasDerivAt_id' _).sub_const y).fun_add ((((hasDerivAt_const _ y).fun_div (hasDerivAt_id' _) (by positivity)).log (by positivity)).const_mul y)
  rw [hder.deriv]
  field_simp
  ring

/-- For positive N and r, the Chernoff exponent at threshold count n = rN is Φ(N, rN) = N·h(r), with h(r) = 1 − r + r ln r. -/
theorem exponent_at_threshold_ratio_eq_mean_mul_h (x u : ℝ) (hx : 0 < x) (hu : 0 < u) :
    x - u * x + u * x * log (u * x / x) = x * (1 - u + u * log u) := by
  field_simp

/-- For positive r ≠ 1, the growth exponent γ = 1 − h(r)/(1 − r) of the bound under the wrong rule equals −r ln r/(1 − r). -/
theorem wrong_rule_growth_exponent_eq (u : ℝ) (hu : 0 < u) (hne : 1 - u ≠ 0) :
    1 - (1 - u + u * log u) / (1 - u) = (-u) * log u / (1 - u) := by
  field_simp
  ring

/-- For positive N and n, the derivative of the Chernoff exponent Φ with respect to the threshold count n, at fixed mean photon count N, is ln(n/N). -/
theorem exponent_deriv_threshold_count_at_fixed_mean (x y : ℝ) (hx : 0 < x) (hy : 0 < y) :
    deriv (fun y ↦ x - y + y * log (y / x)) y = log (y / x) := by
  have hder : HasDerivAt (fun y ↦ x - y + y * log (y / x)) _ y :=
    ((hasDerivAt_id' _).const_sub x).fun_add ((hasDerivAt_id' _).fun_mul (((hasDerivAt_id' _).div_const x).log (by positivity)))
  rw [hder.deriv]
  field_simp
  ring

/-- For positive N and r, the derivative of the Chernoff exponent Φ(N, rN) with respect to the mean photon count N, at fixed threshold ratio r, is h(r) = 1 − r + r ln r. -/
theorem exponent_deriv_mean_at_fixed_threshold_ratio (x u : ℝ) (hx : 0 < x) (hu : 0 < u) :
    deriv (fun x ↦ x - u * x + u * x * log (u * x / x)) x = 1 - u + u * log u := by
  have hder : HasDerivAt (fun x ↦ x - u * x + u * x * log (u * x / x)) _ x :=
    ((hasDerivAt_id' _).fun_sub ((hasDerivAt_id' _).const_mul u)).fun_add (((hasDerivAt_id' _).const_mul u).fun_mul ((((hasDerivAt_id' _).const_mul u).fun_div (hasDerivAt_id' _) (by positivity)).log (by positivity)))
  rw [hder.deriv]
  field_simp
  ring

/-- For positive r, the derivative of h(r) = 1 − r + r ln r with respect to the threshold ratio r is ln r. -/
theorem h_deriv_eq_log_threshold_ratio (u : ℝ) (hu : 0 < u) :
    deriv (fun u ↦ 1 - u + u * log u) u = log u := by
  have hder : HasDerivAt (fun u ↦ 1 - u + u * log u) _ u :=
    ((hasDerivAt_id' _).const_sub 1).fun_add ((hasDerivAt_id' _).fun_mul ((hasDerivAt_id' _).log (by positivity)))
  rw [hder.deriv]
  field_simp
  ring

end TheChernoffExponentForMissingContact
